import Mathlib

/-!
# Surface coverage under adsorption and Eley–Rideal abstraction by an atomic beam

A beam of atoms strikes a surface with identical adsorption sites. An incident atom can fill an empty site or abstract the atom from an occupied one, leaving it empty. Arrivals are random and independent of the occupation, and each atom changes at most one site. The cross-sections per site are sa for adsorption and sr for abstraction, with sum stot. The flux phi counts arrivals per unit surface area and time; only for the ramped beam is the flux phi·t, with phi its constant rate of increase.

Coverage is the expected fraction of occupied sites: q0 at time zero, th at time t under constant flux, thr at time t under the ramped beam, and ss in the steady state without desorption. If adsorbed atoms also desorb singly, at rate kd0 per adsorbed atom, the steady coverage at constant flux is thd.
-/

open Real

namespace SurfaceCoverageUnderAdsorptionAndEley

/-- At constant flux, the coverage that relaxes exponentially from q0 towards ss satisfies the rate equation: its time derivative is the adsorption rate minus the abstraction rate, both per site. -/
theorem coverage_satisfies_rate_equation_at_constant_flux (sa sr phi t q0 ss stot th : ℝ) (hsa : 0 < sa) (hsr : 0 < sr) (hphi : 0 < phi)
    (ht : 0 < t) (hq0 : 0 < q0) (ess : ss = sa / (sa + sr)) (estot : stot = sa + sr)
    (eth : th = ss + (q0 - ss) * exp ((-phi) * stot * t)) :
    deriv (fun t ↦ sa / (sa + sr) + (q0 - sa / (sa + sr)) * exp ((-phi) * (sa + sr) * t)) t = phi * sa * (1 - th) - phi * sr * th := by
  subst eth estot ess
  have hder : HasDerivAt (fun t ↦ sa / (sa + sr) + (q0 - sa / (sa + sr)) * exp ((-phi) * (sa + sr) * t)) _ t :=
    (((hasDerivAt_id' _).const_mul ((-phi) * (sa + sr))).exp.const_mul (q0 - sa / (sa + sr))).const_add (sa / (sa + sr))
  rw [hder.deriv]
  field_simp
  ring

/-- At time zero, the expression for the coverage under constant flux equals the initial coverage q0. -/
theorem coverage_at_time_zero (sa sr phi q0 : ℝ) (hsa : 0 < sa) (hsr : 0 < sr) (hphi : 0 < phi) (hq0 : 0 < q0) :
    sa / (sa + sr) + (q0 - sa / (sa + sr)) * exp ((-phi) * (sa + sr) * 0) = q0 := by
  norm_num

/-- For a flux phi·t that grows linearly from zero, the coverage thr satisfies the rate equation of adsorption and abstraction with this time-dependent flux. -/
theorem coverage_satisfies_rate_equation_for_ramped_flux (sa sr phi t q0 ss stot thr : ℝ) (hsa : 0 < sa) (hsr : 0 < sr) (hphi : 0 < phi)
    (ht : 0 < t) (hq0 : 0 < q0) (ess : ss = sa / (sa + sr)) (estot : stot = sa + sr)
    (ethr : thr = ss + (q0 - ss) * exp ((-stot) * phi * t ^ 2 / 2)) :
    deriv (fun t ↦ sa / (sa + sr) + (q0 - sa / (sa + sr)) * exp ((-(sa + sr)) * phi * t ^ 2 / 2)) t = phi * t * (sa * (1 - thr) - sr * thr) := by
  subst ethr estot ess
  have hder : HasDerivAt (fun t ↦ sa / (sa + sr) + (q0 - sa / (sa + sr)) * exp ((-(sa + sr)) * phi * t ^ 2 / 2)) _ t :=
    (((((hasDerivAt_id' _).fun_pow 2).const_mul ((-(sa + sr)) * phi)).div_const 2).exp.const_mul (q0 - sa / (sa + sr))).const_add (sa / (sa + sr))
  rw [hder.deriv]
  field_simp
  ring

/-- At the steady coverage without desorption, the abstraction rate per site is the flux times the product of the two cross-sections, divided by their sum. -/
theorem steady_abstraction_rate_per_site (sa sr phi ss : ℝ) (hsa : 0 < sa) (hsr : 0 < sr) (hphi : 0 < phi)
    (ess : ss = sa / (sa + sr)) :
    phi * sr * ss = phi * sa * sr / (sa + sr) := by
  subst ess
  ring

/-- At the coverage thd, the adsorption rate equals the total loss rate by abstraction and spontaneous desorption. -/
theorem steady_balance_with_desorption (sa sr phi kd0 stot thd : ℝ) (hsa : 0 < sa) (hsr : 0 < sr) (hphi : 0 < phi)
    (hkd0 : 0 < kd0) (estot : stot = sa + sr) (ethd : thd = phi * sa / (phi * stot + kd0)) :
    phi * sa * (1 - thd) - (phi * sr + kd0) * thd = 0 := by
  subst ethd estot
  field_simp
  ring

/-- The relative deficit of the steady coverage with desorption, compared with the one without, is the desorption rate kd0 divided by the sum of phi·stot and kd0. -/
theorem relative_coverage_deficit_from_desorption (sa sr phi kd0 ss stot thd : ℝ) (hsa : 0 < sa) (hsr : 0 < sr) (hphi : 0 < phi)
    (hkd0 : 0 < kd0) (ess : ss = sa / (sa + sr)) (estot : stot = sa + sr)
    (ethd : thd = phi * sa / (phi * stot + kd0)) :
    1 - thd / ss = kd0 / (phi * stot + kd0) := by
  subst ethd estot ess
  field_simp
  ring

end SurfaceCoverageUnderAdsorptionAndEley
